import Mathlib

/-!
# Vacancies and self-interstitials in a crystal pulled from the melt

A crystal grows from the melt and moves at constant velocity v towards +z, where z is the distance from the interface. Vacancies and self-interstitials have interface concentrations CV and CI and constant diffusivities DV and DI, and recombine fast. The temperature T follows 1/T = 1/Tm + Gs·z/Tm², with melting temperature Tm and temperature drop per length Gs at the interface. The trial profiles are CV·exp(−z/l) and CI·exp(−z/l), with l = 1/(bs·Gs). Here bs is the mean formation energy of the two defects divided by k·Tm² (k: Boltzmann constant), and x = v/Gs. If deviations from the trial profiles are given one constant diffusivity D, the estimated vacancy excess (vacancies minus interstitials per volume) far from the interface is (x(CV − CI) + bs(DV·CV − DI·CI))/(x + bs·D).
-/

open Real

namespace VacanciesAndSelfInterstitialsInA

/-- For the temperature profile 1/T = 1/Tm + Gs·z/Tm², the temperature drop per length at the interface z = 0 is Gs. -/
theorem interface_temperature_gradient (Tm Gs : ℝ) (hTm : 0 < Tm) (hGs : 0 < Gs) (hne : 1 / Tm + Gs * 0 / Tm ^ 2 ≠ 0) :
    -deriv (fun z ↦ 1 / (1 / Tm + Gs * z / Tm ^ 2)) 0 = Gs := by
  have hder : HasDerivAt (fun z ↦ 1 / (1 / Tm + Gs * z / Tm ^ 2)) _ 0 :=
    (hasDerivAt_const _ 1).fun_div ((((hasDerivAt_id' _).const_mul Gs).div_const (Tm ^ 2)).const_add (1 / Tm)) (by positivity)
  rw [hder.deriv]
  field_simp
  ring

/-- For the trial profiles, the flux of vacancies minus that of interstitials, from crystal motion and diffusion together, is (v(CV − CI) + (DV·CV − DI·CI)/l)·exp(−z/l). -/
theorem net_defect_flux_of_trial_profiles (z l v CV CI DV DI : ℝ) (hz : 0 < z) (hl : 0 < l) (hv : 0 < v) (hCV : 0 < CV)
    (hCI : 0 < CI) (hDV : 0 < DV) (hDI : 0 < DI) :
    v * (CV - CI) * exp ((-z) / l) - deriv (fun z ↦ (DV * CV - DI * CI) * exp ((-z) / l)) z = (v * (CV - CI) + (DV * CV - DI * CI) / l) * exp ((-z) / l) := by
  have hder : HasDerivAt (fun z ↦ (DV * CV - DI * CI) * exp ((-z) / l)) _ z :=
    ((hasDerivAt_id' _).fun_neg.div_const l).exp.const_mul (DV * CV - DI * CI)
  rw [hder.deriv]
  ring

/-- At the velocity v = (DI·CI − DV·CV)/(l(CV − CI)), the contributions of crystal motion and diffusion to the vacancy-minus-interstitial flux of the trial profiles cancel. -/
theorem drift_balances_diffusion_at_critical_velocity (z l CV CI DV DI : ℝ) (hz : 0 < z) (hl : 0 < l) (hCV : 0 < CV) (hCI : 0 < CI)
    (hDV : 0 < DV) (hDI : 0 < DI) (hne : l * (CV - CI) ≠ 0) :
    (DI * CI - DV * CV) / (l * (CV - CI)) * (CV - CI) * exp ((-z) / l) = deriv (fun z ↦ (DV * CV - DI * CI) * exp ((-z) / l)) z := by
  have hder : HasDerivAt (fun z ↦ (DV * CV - DI * CI) * exp ((-z) / l)) _ z :=
    ((hasDerivAt_id' _).fun_neg.div_const l).exp.const_mul (DV * CV - DI * CI)
  rw [hder.deriv]
  grind

/-- With D = DV, the estimated vacancy excess equals CV minus CI multiplied by (x + bs·DI)/(x + bs·DV). -/
theorem excess_estimate_with_vacancy_diffusivity (CV CI DV DI bs x : ℝ) (hCV : 0 < CV) (hCI : 0 < CI) (hDV : 0 < DV) (hDI : 0 < DI)
    (hbs : 0 < bs) (hx : 0 < x) :
    (x * (CV - CI) + bs * (DV * CV - DI * CI)) / (x + bs * DV) = CV - CI * (x + bs * DI) / (x + bs * DV) := by
  field_simp
  ring

/-- With D = DI, the estimated vacancy excess equals CV multiplied by (x + bs·DV)/(x + bs·DI), minus CI. -/
theorem excess_estimate_with_interstitial_diffusivity (CV CI DV DI bs x : ℝ) (hCV : 0 < CV) (hCI : 0 < CI) (hDV : 0 < DV) (hDI : 0 < DI)
    (hbs : 0 < bs) (hx : 0 < x) :
    (x * (CV - CI) + bs * (DV * CV - DI * CI)) / (x + bs * DI) = CV * (x + bs * DV) / (x + bs * DI) - CI := by
  field_simp
  ring

end VacanciesAndSelfInterstitialsInA
